import Mathlib

/-!
# Path integral for a particle in a uniform time-dependent force: completing the squares

A particle of mass `mass` moves on a line under a uniform force F(t), with potential −F(t)x. The free propagator for displacement ξ in time τ is taken as known, with phase mass·ξ²/(2ħτ).

In composing two free propagators, the particle goes from xp to the intermediate position y in time tb, then to x in time ta.

The discrete action S3 belongs to a path z0, z1, z2, z3 with three steps of duration dt, each free motion followed by that step's impulse. Here k1, k2, k3 are the accumulated impulses ∫F ds from time 0 to dt, 2dt, 3dt. The positions y2, y3 are z2, z3 measured from the discrete classical path starting at rest at the origin.

In the free propagator's Fourier transform, y is instead the displacement, t the elapsed time and q the momentum. Mass and durations are positive.
-/

open Real

namespace PathIntegralForAParticleIn

/-- For two successive free steps, the sum of the squared displacements, each divided by its duration, equals (x − xp)²/(ta + tb) plus (ta + tb)/(ta·tb) times the squared distance of the intermediate position y from (tb·x + ta·xp)/(ta + tb). -/
theorem complete_square_in_intermediate_position (x xp y ta tb : ℝ) (hta : 0 < ta) (htb : 0 < tb) :
    (x - y) ^ 2 / ta + (y - xp) ^ 2 / tb = (x - xp) ^ 2 / (ta + tb) + (ta + tb) / (ta * tb) * (y - (tb * x + ta * xp) / (ta + tb)) ^ 2 := by
  field_simp
  ring

/-- The three-step discrete action with the force equals the end term k3·z3, minus dt·(k1² + k2²)/(2·mass), plus the discrete action of a free particle along the shifted path z0, z1, y2, y3. -/
theorem three_step_action_eq_free_action_plus_force_terms (mass dt z0 z1 z2 z3 k1 k2 k3 S3 y2 y3 : ℝ) (hmass : 0 < mass) (hdt : 0 < dt)
    (eS3 : S3 = mass * ((z1 - z0) ^ 2 + (z2 - z1) ^ 2 + (z3 - z2) ^ 2) / (2 * dt) + k1 * z1 + (k2 - k1) * z2 + (k3 - k2) * z3)
    (ey2 : y2 = z2 - dt * k1 / mass) (ey3 : y3 = z3 - dt * (k1 + k2) / mass) :
    S3 = k3 * z3 - dt * (k1 ^ 2 + k2 ^ 2) / (2 * mass) + mass * ((z1 - z0) ^ 2 + (y2 - z1) ^ 2 + (y3 - y2) ^ 2) / (2 * dt) := by
  subst ey3 ey2 eS3
  field_simp
  ring

/-- The expression mass·y²/(2t) − q·y, which is ħ times the phase in the Fourier integral of the free propagator, equals mass·(y − q·t/mass)²/(2t) minus the kinetic energy q²/(2·mass) times t. -/
theorem complete_square_in_free_propagator_fourier_phase (y q t mass : ℝ) (ht : 0 < t) (hmass : 0 < mass) :
    mass * y ^ 2 / (2 * t) - q * y = mass * (y - q * t / mass) ^ 2 / (2 * t) - q ^ 2 * t / (2 * mass) := by
  field_simp
  ring

end PathIntegralForAParticleIn
